import Mathlib

/-!
# Plastic Stress Field and Displaced Volume in Cone Indentation

A conical tip is pressed into a homogeneous, isotropic, perfectly plastic solid. In the expanding-cavity model of this indentation, the stress around the tip is that around a spherical cavity, with a plastic zone surrounded by elastic material. Tensile stress is positive. In the plastic zone the hoop stress exceeds the radial stress by the uniaxial yield stress Ys; r is the distance from the centre and cs the outer radius of the plastic zone. The radial stress there is −2Ys/3 − 2Ys ln(cs/r).

For the cone, aa is the radius of the contact circle and tanb the tangent of the angle between the cone face and the original surface. Without pile-up or sink-in, the indentation depth is aa·tanb and the displaced volume is π aa³ tanb/3.
-/

open Real

namespace PlasticStressFieldAndDisplacedVolume

/-- The radial stress −2Ys/3 − 2Ys ln(cs/r) in the plastic zone has the derivative 2Ys/r with respect to the distance r from the centre. -/
theorem radial_stress_gradient_in_plastic_zone (r Ys cs : ℝ) (hr : 0 < r) (hYs : 0 < Ys) (hcs : 0 < cs) :
    deriv (fun r ↦ (-2) * Ys / 3 - 2 * Ys * log (cs / r)) r = 2 * Ys / r := by
  have hder : HasDerivAt (fun r ↦ (-2) * Ys / 3 - 2 * Ys * log (cs / r)) _ r :=
    ((((hasDerivAt_const _ cs).fun_div (hasDerivAt_id' _) (by positivity)).log (by positivity)).const_mul (2 * Ys)).const_sub ((-2) * Ys / 3)
  rw [hder.deriv]
  field_simp
  ring

/-- The volume displaced by the cone, π aa³ tanb/3, grows with the contact radius aa at the rate π aa² tanb when the cone angle is fixed. -/
theorem deriv_cone_displaced_volume_wrt_contact_radius (aa tanb : ℝ) (haa : 0 < aa) (htanb : 0 < tanb) :
    deriv (fun aa ↦ π * aa ^ 3 * tanb / 3) aa = π * aa ^ 2 * tanb := by
  have hder : HasDerivAt (fun aa ↦ π * aa ^ 3 * tanb / 3) _ aa :=
    ((((hasDerivAt_id' _).fun_pow 3).const_mul π).mul_const tanb).div_const 3
  rw [hder.deriv]
  ring

end PlasticStressFieldAndDisplacedVolume
